import Mathlib

/-!
# Relaxing the frozen reaction field of a correlated solute

A solute is in equilibrium with a linearly responding solvent, described here by one polarization coordinate q costing free energy ½Kq². The solute's potential V couples as qV and induces q = −κV, where κ = 1/K. Møller–Plesset theory with a frozen reaction field keeps the Hartree–Fock value q₀ = −κV₀, while correlation shifts the potential from V₀ to V₀ + δV. To second order in δq = q − q₀, the free energy changes by δV·δq + ½(K + χ)δq², where χ is the second derivative of the solute's ground-state energy with respect to q at q₀.

In the first theorem, where the solute responds, p1 = δV and p2 = K + χ. In the second, where the solute's state is held fixed, p1 = V₀, p2 = δV and p3 = κ. All these variables are assumed positive.
-/

open Real

namespace RelaxingTheFrozenReactionFieldOf

/-- At the displacement δq = −δV/(K + χ), the quadratic free-energy change δV·δq + ½(K + χ)δq² equals −δV²/(2(K + χ)). -/
theorem quadratic_free_energy_change_at_relaxed_field (p1 p2 : ℝ) (hp1 : 0 < p1) (hp2 : 0 < p2) :
    (-p1) / p2 * p1 + p2 * ((-p1) / p2) ^ 2 / 2 = (-p1 ^ 2) / (2 * p2) := by
  field_simp
  ring

/-- The solvation term −½κ(V₀ + δV)² minus the frozen-field interaction q₀(V₀ + δV), with q₀ = −κV₀, equals the frozen polarization cost q₀²/(2κ) plus the unscreened term −½κδV². The terms linear in δV cancel. -/
theorem solvation_minus_frozen_interaction_eq_cost_plus_unscreened_term (p1 p2 p3 : ℝ) (hp1 : 0 < p1) (hp2 : 0 < p2) (hp3 : 0 < p3) :
    p3 * p1 * (p1 + p2) - p3 * (p1 + p2) ^ 2 / 2 = (p3 * p1) ^ 2 / (2 * p3) - p3 * p2 ^ 2 / 2 := by
  field_simp
  ring

end RelaxingTheFrozenReactionFieldOf
